import Mathlib

/-!
# Rate-Constant Sensitivities and Fluorine Atom Kinetics

Three gas-kinetic models at constant temperature and volume.

Wall loss and recombination: in a closed cell, F atoms are lost at the wall (rate constant k) and by 2F + M → F₂ + M (rate constant g, including the fixed density of M). The F concentration is y0 initially and zc at time t; B1 is the denominator of zc.

Falloff: keff is the effective rate constant, u the low-pressure and v the high-pressure constant, m the fixed density of M.

Chain reaction: F + H₂ → HF + H, H + F₂ → HF + F, H + O₂ + M → HO₂ + M and wall loss of F have the first-order coefficients a, b, d and w, with H₂, F₂, O₂ and M fixed. xF and xH are the F and H concentrations at time t divided by the initial F concentration; initially there is no H. s1, D1 and q1 abbreviate combinations of the coefficients.
-/

open Real

namespace RateConstantSensitivitiesAndFluorineAtom

/-- The closed-form F concentration zc changes in time at the rate −k·zc − 2·g·zc², the sum of wall loss and recombination. -/
theorem fluorine_concentration_satisfies_rate_equation (t k g y0 B1 zc : ℝ) (ht : 0 < t) (hk : 0 < k) (hg : 0 < g) (hy0 : 0 < y0) (hne : B1 ≠ 0)
    (hne1 : k + 2 * g * y0 * (1 - exp ((-k) * t)) ≠ 0)
    (eB1 : B1 = k + 2 * g * y0 * (1 - exp ((-k) * t)))
    (ezc : zc = k * y0 * exp ((-k) * t) / B1) :
    deriv (fun t ↦ k * y0 * exp ((-k) * t) / (k + 2 * g * y0 * (1 - exp ((-k) * t)))) t = (-k) * zc - 2 * g * zc ^ 2 := by
  subst ezc eB1
  have hder : HasDerivAt (fun t ↦ k * y0 * exp ((-k) * t) / (k + 2 * g * y0 * (1 - exp ((-k) * t)))) _ t :=
    (((hasDerivAt_id' _).const_mul (-k)).exp.const_mul (k * y0)).fun_div (((((hasDerivAt_id' _).const_mul (-k)).exp.const_sub 1).const_mul (2 * g * y0)).const_add k) hne1
  rw [hder.deriv]
  field_simp

/-- The logarithmic sensitivity of the F concentration to the recombination constant g, at fixed k and t, is −2·g·y0·(1 − exp(−k·t))/B1. -/
theorem fluorine_sensitivity_to_recombination_constant (t k g y0 B1 zc : ℝ) (ht : 0 < t) (hk : 0 < k) (hg : 0 < g) (hy0 : 0 < y0) (hne : B1 ≠ 0)
    (hne1 : zc ≠ 0) (hne2 : k + 2 * g * y0 * (1 - exp ((-k) * t)) ≠ 0)
    (eB1 : B1 = k + 2 * g * y0 * (1 - exp ((-k) * t)))
    (ezc : zc = k * y0 * exp ((-k) * t) / B1) :
    g * deriv (fun g ↦ k * y0 * exp ((-k) * t) / (k + 2 * g * y0 * (1 - exp ((-k) * t)))) g / zc = (-2) * g * y0 * (1 - exp ((-k) * t)) / B1 := by
  subst ezc eB1
  have hder : HasDerivAt (fun g ↦ k * y0 * exp ((-k) * t) / (k + 2 * g * y0 * (1 - exp ((-k) * t)))) _ g :=
    (hasDerivAt_const _ (k * y0 * exp ((-k) * t))).fun_div (((((hasDerivAt_id' _).const_mul 2).mul_const y0).mul_const (1 - exp ((-k) * t))).const_add k) hne2
  rw [hder.deriv]
  field_simp
  ring

/-- The logarithmic sensitivity of the effective rate constant to the low-pressure constant u is v/(u·m + v). -/
theorem falloff_sensitivity_to_low_pressure_constant (u v m keff : ℝ) (hu : 0 < u) (hv : 0 < v) (hm : 0 < m)
    (ekeff : keff = u * m * v / (u * m + v)) :
    u * deriv (fun u ↦ u * m * v / (u * m + v)) u / keff = v / (u * m + v) := by
  subst ekeff
  have hder : HasDerivAt (fun u ↦ u * m * v / (u * m + v)) _ u :=
    (((hasDerivAt_id' _).mul_const m).mul_const v).fun_div (((hasDerivAt_id' _).mul_const m).add_const v) (by positivity)
  rw [hder.deriv]
  field_simp
  ring

/-- The logarithmic sensitivity of the effective rate constant to the high-pressure constant v is u·m/(u·m + v). -/
theorem falloff_sensitivity_to_high_pressure_constant (u v m keff : ℝ) (hu : 0 < u) (hv : 0 < v) (hm : 0 < m)
    (ekeff : keff = u * m * v / (u * m + v)) :
    v * deriv (fun v ↦ u * m * v / (u * m + v)) v / keff = u * m / (u * m + v) := by
  subst ekeff
  have hder : HasDerivAt (fun v ↦ u * m * v / (u * m + v)) _ v :=
    ((hasDerivAt_id' _).const_mul (u * m)).fun_div ((hasDerivAt_id' _).const_add (u * m)) (by positivity)
  rw [hder.deriv]
  field_simp
  ring

/-- For the coupled F and H balances of the chain reaction, the discriminant s1² − 4·D1 equals (a + w − b − d)² + 4·a·b. -/
theorem chain_discriminant_eq_square_add_product (a b d w D1 s1 : ℝ) (ha : 0 < a) (hb : 0 < b) (hd : 0 < d) (hw : 0 < w)
    (eD1 : D1 = a * d + w * (b + d)) (es1 : s1 = a + b + d + w) :
    s1 ^ 2 - 4 * D1 = (a + w - b - d) ^ 2 + 4 * a * b := by
  subst es1 eD1
  ring

/-- The time derivative of the closed-form relative H concentration is a·xF − (b + d)·xH: formation from F + H₂ minus loss to F₂ and O₂. -/
theorem hydrogen_atom_solution_satisfies_balance (a b d w t D1 s1 q1 xF xH : ℝ) (ha : 0 < a) (hb : 0 < b) (hd : 0 < d) (hw : 0 < w)
    (ht : 0 < t) (hne : q1 ≠ 0)
    (hne1 : √((a + b + d + w) ^ 2 - 4 * (a * d + w * (b + d))) ≠ 0)
    (eD1 : D1 = a * d + w * (b + d)) (es1 : s1 = a + b + d + w)
    (eq1 : q1 = √(s1 ^ 2 - 4 * D1))
    (exF : xF = exp ((-s1) * t / 2) * (cosh (q1 * t / 2) + (b + d - a - w) / q1 * sinh (q1 * t / 2)))
    (exH : xH = 2 * a / q1 * exp ((-s1) * t / 2) * sinh (q1 * t / 2)) :
    deriv (fun t ↦ 2 * a / √((a + b + d + w) ^ 2 - 4 * (a * d + w * (b + d))) * exp ((-(a + b + d + w)) * t / 2) * sinh (√((a + b + d + w) ^ 2 - 4 * (a * d + w * (b + d))) * t / 2)) t = a * xF - (b + d) * xH := by
  subst exH exF eq1 es1 eD1
  have hder : HasDerivAt (fun t ↦ 2 * a / √((a + b + d + w) ^ 2 - 4 * (a * d + w * (b + d))) * exp ((-(a + b + d + w)) * t / 2) * sinh (√((a + b + d + w) ^ 2 - 4 * (a * d + w * (b + d))) * t / 2)) _ t :=
    ((((hasDerivAt_id' _).const_mul (-(a + b + d + w))).div_const 2).exp.const_mul (2 * a / √((a + b + d + w) ^ 2 - 4 * (a * d + w * (b + d))))).fun_mul (((hasDerivAt_id' _).const_mul (√((a + b + d + w) ^ 2 - 4 * (a * d + w * (b + d))))).div_const 2).sinh
  rw [hder.deriv]
  field_simp
  ring

end RateConstantSensitivitiesAndFluorineAtom
